import Mathlib

/-!
# Optical path length and optical direction cosine of a ray in free flight

A light ray travels in a straight line through a uniform, isotropic medium of refractive index n > 0, between two planes normal to the optical axis and a distance d > 0 apart. It crosses the first plane at the transverse position (xa, ya) and the second at (xb, yb). The geometrical length of this segment is ℓ = √(d² + (xb − xa)² + (yb − ya)²), which the hypothesis hne states to be nonzero, and its optical path length is V = nℓ. The ray's optical direction cosine along x is the index times the cosine of the angle between the ray and the x axis, pₓ = n(xb − xa)/ℓ. Each derivative of V is taken with respect to one endpoint coordinate, xa or xb, with n, d and the other three coordinates held fixed.
-/

open Real

namespace OpticalPathLengthAndOpticalDirection

/-- In free flight, minus the derivative of the optical path length nℓ with respect to the initial coordinate xa equals the optical direction cosine n(xb − xa)/ℓ. -/
theorem neg_deriv_optical_path_initial_x_eq_optical_direction_cosine (n d xa ya xb yb : ℝ) (hn : 0 < n) (hd : 0 < d)
    (hne : √(d ^ 2 + (xb - xa) ^ 2 + (yb - ya) ^ 2) ≠ 0) :
    -deriv (fun xa ↦ n * √(d ^ 2 + (xb - xa) ^ 2 + (yb - ya) ^ 2)) xa = n * (xb - xa) / √(d ^ 2 + (xb - xa) ^ 2 + (yb - ya) ^ 2) := by
  have hder : HasDerivAt (fun xa ↦ n * √(d ^ 2 + (xb - xa) ^ 2 + (yb - ya) ^ 2)) _ xa :=
    ((((((hasDerivAt_id' _).const_sub xb).fun_pow 2).const_add (d ^ 2)).add_const ((yb - ya) ^ 2)).sqrt (by positivity)).const_mul n
  rw [hder.deriv]
  ring

/-- In free flight, the derivative of the optical path length nℓ with respect to the final coordinate xb equals the optical direction cosine n(xb − xa)/ℓ. -/
theorem deriv_optical_path_final_x_eq_optical_direction_cosine (n d xa ya xb yb : ℝ) (hn : 0 < n) (hd : 0 < d)
    (hne : √(d ^ 2 + (xb - xa) ^ 2 + (yb - ya) ^ 2) ≠ 0) :
    deriv (fun xb ↦ n * √(d ^ 2 + (xb - xa) ^ 2 + (yb - ya) ^ 2)) xb = n * (xb - xa) / √(d ^ 2 + (xb - xa) ^ 2 + (yb - ya) ^ 2) := by
  have hder : HasDerivAt (fun xb ↦ n * √(d ^ 2 + (xb - xa) ^ 2 + (yb - ya) ^ 2)) _ xb :=
    ((((((hasDerivAt_id' _).sub_const xa).fun_pow 2).const_add (d ^ 2)).add_const ((yb - ya) ^ 2)).sqrt (by positivity)).const_mul n
  rw [hder.deriv]
  ring

end OpticalPathLengthAndOpticalDirection
